import Mathlib

/-!
# Reset noise in a differential capacitive displacement readout

An accelerometer's proof mass, the sense node, is displaced by xs toward plate 1. Its capacitances to fixed plates 1 and 2 are Ca = C0s/(1 − xs/gs) and Cb = C0s/(1 + xs/gs), where gs and C0s are the gap and capacitance per plate at zero displacement. Cps is the parasitic capacitance to ground, and Cs = Ca + Cb + Cps the total.

With both plates grounded, a switch of resistance Rs, carrying Johnson noise at thermal energy kT (Boltzmann's constant times temperature), grounds the node. During this reset, t is the elapsed time and s0 the initial mean-square node charge. Opening the switch freezes a charge Qs on the node. Plate 1 is then stepped to +Vs, plate 2 to −Vs, and the node voltage is read. The displacement is constant during a sample, the voltmeter draws no charge, and the switch neither injects nor leaks charge.
-/

open Real

namespace ResetNoiseInADifferentialCapacitive

/-- The mean-square charge ⟨Q²⟩ = kT·Cs + (s0 − kT·Cs)·exp(−2t/(Rs·Cs)) satisfies the reset equation d⟨Q²⟩/dt = −2⟨Q²⟩/(Rs·Cs) + 2kT/Rs. -/
theorem mean_square_charge_solves_reset_equation (kT Rs Cs t s0 : ℝ) (hkT : 0 < kT) (hRs : 0 < Rs) (hCs : 0 < Cs) (ht : 0 < t)
    (hs0 : 0 < s0) :
    deriv (fun t ↦ kT * Cs + (s0 - kT * Cs) * exp ((-2) * t / (Rs * Cs))) t = (-2) / (Rs * Cs) * (kT * Cs + (s0 - kT * Cs) * exp ((-2) * t / (Rs * Cs))) + 2 * kT / Rs := by
  have hder : HasDerivAt (fun t ↦ kT * Cs + (s0 - kT * Cs) * exp ((-2) * t / (Rs * Cs))) _ t :=
    ((((hasDerivAt_id' _).const_mul (-2)).div_const (Rs * Cs)).exp.const_mul (s0 - kT * Cs)).const_add (kT * Cs)
  rw [hder.deriv]
  field_simp
  ring

/-- The derivative of the total capacitance with respect to the displacement xs is zero at xs = 0. -/
theorem total_capacitance_slope_vanishes_at_center (C0s Cps gs : ℝ) (hC0s : 0 < C0s) (hCps : 0 < Cps) (hgs : 0 < gs) (hne : 1 - 0 / gs ≠ 0)
    (hne1 : 1 + 0 / gs ≠ 0) :
    deriv (fun xs ↦ C0s / (1 - xs / gs) + C0s / (1 + xs / gs) + Cps) 0 = 0 := by
  have hder : HasDerivAt (fun xs ↦ C0s / (1 - xs / gs) + C0s / (1 + xs / gs) + Cps) _ 0 :=
    (((hasDerivAt_const _ C0s).fun_div (((hasDerivAt_id' _).div_const gs).const_sub 1) (by positivity)).fun_add ((hasDerivAt_const _ C0s).fun_div (((hasDerivAt_id' _).div_const gs).const_add 1) (by positivity))).add_const Cps
  rw [hder.deriv]
  ring

/-- With the plates at +Vs and −Vs, the node voltage v = (Qs + (Ca − Cb)·Vs)/(Ca + Cb + Cps) satisfies the charge balance Ca·(v − Vs) + Cb·(v + Vs) + Cps·v = Qs. -/
theorem stepped_node_voltage_conserves_charge (Cps Vs Qs Ca Cb : ℝ) (hCps : 0 < Cps) (hVs : 0 < Vs) (hCa : 0 < Ca) (hCb : 0 < Cb) :
    Ca * ((Qs + (Ca - Cb) * Vs) / (Ca + Cb + Cps) - Vs) + Cb * ((Qs + (Ca - Cb) * Vs) / (Ca + Cb + Cps) + Vs) + Cps * ((Qs + (Ca - Cb) * Vs) / (Ca + Cb + Cps)) = Qs := by
  field_simp
  ring

/-- The derivative of the capacitance difference Ca − Cb with respect to the displacement xs equals 2·C0s/gs at xs = 0. -/
theorem capacitance_difference_slope_at_center (C0s gs : ℝ) (hC0s : 0 < C0s) (hgs : 0 < gs) (hne : 1 - 0 / gs ≠ 0)
    (hne1 : 1 + 0 / gs ≠ 0) :
    deriv (fun xs ↦ C0s / (1 - xs / gs) - C0s / (1 + xs / gs)) 0 = 2 * C0s / gs := by
  have hder : HasDerivAt (fun xs ↦ C0s / (1 - xs / gs) - C0s / (1 + xs / gs)) _ 0 :=
    ((hasDerivAt_const _ C0s).fun_div (((hasDerivAt_id' _).div_const gs).const_sub 1) (by positivity)).fun_sub ((hasDerivAt_const _ C0s).fun_div (((hasDerivAt_id' _).div_const gs).const_add 1) (by positivity))
  rw [hder.deriv]
  ring

/-- The node voltage after the step minus the voltage Qs/Cs read between opening the switch and stepping equals (Ca − Cb)·Vs/Cs, which does not contain the frozen charge Qs. -/
theorem frozen_charge_cancels_in_difference_of_readings (Cs Vs Qs Ca Cb : ℝ) (hCs : 0 < Cs) (hVs : 0 < Vs) (hCa : 0 < Ca) (hCb : 0 < Cb) :
    (Qs + (Ca - Cb) * Vs) / Cs - Qs / Cs = (Ca - Cb) * Vs / Cs := by
  ring

end ResetNoiseInADifferentialCapacitive
